import Mathlib

/-!
# Harmonic-mean recession rate, dishing and erosion of a polished damascene array

A pad polishes parallel metal lines (area fraction f) in a dielectric. Premises: Preston's law (removal rate proportional to local pressure), constant sliding speed, mean pressure p₀. The blanket rates at p₀ are a (metal) and b (dielectric). Hs = 1/(f/a+(1−f)/b) is the steady recession rate, Ss = (1−f)a+fb the cross-weighted rate.

The pad consists of linear springs in full contact, with stiffness k per area; l = p₀/k is its mean compression. Dishing d is metal depth minus dielectric depth; the pressures are p₀(1−(1−f)d/l) on metal and p₀(1+fd/l) on dielectric. Dishing is x0 initially, dsym at time t, and dss in the steady state; umsym and uosym are the metal and dielectric thicknesses removed by time t.

Erosion E is the array dielectric's depth below a surrounding field receding at rate b. The last two theorems take the array's mean pressure as p₀−κE, with constant stiffness κ.
-/

open Real

namespace HarmonicMeanRecessionRateDishingAnd

/-- The steady rate, the area-weighted harmonic mean of the blanket rates, equals their product divided by the cross-weighted rate Ss. -/
theorem steady_rate_eq_product_over_cross_weighted_rate (f a b Hs Ss : ℝ) (hf : 0 < f) (ha : 0 < a) (hb : 0 < b) (hne : f / a + (1 - f) / b ≠ 0)
    (hne1 : Ss ≠ 0) (eHs : Hs = 1 / (f / a + (1 - f) / b)) (eSs : Ss = (1 - f) * a + f * b) :
    Hs = a * b / Ss := by
  subst eSs eHs
  field_simp
  ring

/-- The area-weighted arithmetic mean of the blanket rates times the cross-weighted rate expands to (f² + (1−f)²)ab + f(1−f)(a² + b²). -/
theorem arithmetic_mean_times_cross_weighted_rate (f a b Ss : ℝ) (hf : 0 < f) (ha : 0 < a) (hb : 0 < b) (eSs : Ss = (1 - f) * a + f * b) :
    (f * a + (1 - f) * b) * Ss = (f ^ 2 + (1 - f) ^ 2) * a * b + f * (1 - f) * (a ^ 2 + b ^ 2) := by
  subst eSs
  ring

/-- The area-weighted arithmetic mean of the blanket rates minus the steady rate equals f(1−f)(a−b)²/Ss. -/
theorem arithmetic_mean_minus_steady_rate (f a b Hs Ss : ℝ) (hf : 0 < f) (ha : 0 < a) (hb : 0 < b) (hne : f / a + (1 - f) / b ≠ 0)
    (hne1 : Ss ≠ 0) (eHs : Hs = 1 / (f / a + (1 - f) / b)) (eSs : Ss = (1 - f) * a + f * b) :
    f * a + (1 - f) * b - Hs = f * (1 - f) * (a - b) ^ 2 / Ss := by
  subst eSs eHs
  grind

/-- For the dishing dsym = dss + (x0 − dss)·exp(−t·Ss/l), with dss = l(a−b)/Ss, the time derivative equals the metal removal rate minus the dielectric removal rate under the spring-pad pressures. -/
theorem exponential_dishing_solves_rate_equation (f a b l t x0 Ss dss dsym : ℝ) (hf : 0 < f) (ha : 0 < a) (hb : 0 < b) (hl : 0 < l)
    (ht : 0 < t) (hne : Ss ≠ 0) (hne1 : (1 - f) * a + f * b ≠ 0)
    (eSs : Ss = (1 - f) * a + f * b) (edss : dss = l * (a - b) / Ss)
    (edsym : dsym = dss + (x0 - dss) * exp ((-t) * Ss / l)) :
    deriv (fun t ↦ l * (a - b) / ((1 - f) * a + f * b) + (x0 - l * (a - b) / ((1 - f) * a + f * b)) * exp ((-t) * ((1 - f) * a + f * b) / l)) t = a * (1 - (1 - f) * dsym / l) - b * (1 + f * dsym / l) := by
  subst edsym edss eSs
  have hder : HasDerivAt (fun t ↦ l * (a - b) / ((1 - f) * a + f * b) + (x0 - l * (a - b) / ((1 - f) * a + f * b)) * exp ((-t) * ((1 - f) * a + f * b) / l)) _ t :=
    ((((hasDerivAt_id' _).fun_neg.mul_const ((1 - f) * a + f * b)).div_const l).exp.const_mul (x0 - l * (a - b) / ((1 - f) * a + f * b))).const_add (l * (a - b) / ((1 - f) * a + f * b))
  rw [hder.deriv]
  grind

/-- At time zero the exponential expression for the dishing equals the initial dishing x0. -/
theorem exponential_dishing_initial_value (f a b l x0 : ℝ) (hf : 0 < f) (ha : 0 < a) (hb : 0 < b) (hl : 0 < l)
    (hne : (1 - f) * a + f * b ≠ 0) :
    l * (a - b) / ((1 - f) * a + f * b) + (x0 - l * (a - b) / ((1 - f) * a + f * b)) * exp ((-0) * ((1 - f) * a + f * b) / l) = x0 := by
  norm_num

/-- At the steady dishing, the spring-pad pressure on the metal, in units of p₀, equals the dielectric's blanket rate divided by Ss. -/
theorem metal_pressure_at_steady_dishing (f a b l Ss dss : ℝ) (hf : 0 < f) (ha : 0 < a) (hb : 0 < b) (hl : 0 < l) (hne : Ss ≠ 0)
    (eSs : Ss = (1 - f) * a + f * b) (edss : dss = l * (a - b) / Ss) :
    1 - (1 - f) * dss / l = b / Ss := by
  subst edss eSs
  field_simp
  ring

/-- At the steady dishing, the spring-pad pressure on the dielectric, in units of p₀, equals the metal's blanket rate divided by Ss. -/
theorem dielectric_pressure_at_steady_dishing (f a b l Ss dss : ℝ) (hf : 0 < f) (ha : 0 < a) (hb : 0 < b) (hl : 0 < l) (hne : Ss ≠ 0)
    (eSs : Ss = (1 - f) * a + f * b) (edss : dss = l * (a - b) / Ss) :
    1 + f * dss / l = a / Ss := by
  subst edss eSs
  grind

/-- The expressions for the removed thicknesses, each Hs·t plus an offset proportional to the change in dishing, satisfy the sum rule f·umsym/a + (1−f)·uosym/b = t. -/
theorem removed_thicknesses_satisfy_sum_rule (f a b l t x0 Hs Ss dss dsym umsym uosym : ℝ) (hf : 0 < f) (ha : 0 < a) (hb : 0 < b)
    (hl : 0 < l) (ht : 0 < t) (hne : f / a + (1 - f) / b ≠ 0) (hne1 : Ss ≠ 0)
    (eHs : Hs = 1 / (f / a + (1 - f) / b)) (eSs : Ss = (1 - f) * a + f * b)
    (edss : dss = l * (a - b) / Ss) (edsym : dsym = dss + (x0 - dss) * exp ((-t) * Ss / l))
    (eumsym : umsym = Hs * t + (1 - f) * Hs / b * (dsym - x0))
    (euosym : uosym = Hs * t - f * Hs / a * (dsym - x0)) :
    f * umsym / a + (1 - f) * uosym / b = t := by
  subst euosym eumsym edsym edss eSs eHs
  grind

/-- The expression for the removed metal thickness minus that for the removed dielectric thickness equals the change in dishing since time zero. -/
theorem removed_thickness_difference_eq_dishing_change (f a b l t x0 Ss dss dsym Hs umsym uosym : ℝ) (hf : 0 < f) (ha : 0 < a) (hb : 0 < b)
    (hl : 0 < l) (ht : 0 < t) (hne : Ss ≠ 0) (hne1 : f / a + (1 - f) / b ≠ 0)
    (eSs : Ss = (1 - f) * a + f * b) (edss : dss = l * (a - b) / Ss)
    (edsym : dsym = dss + (x0 - dss) * exp ((-t) * Ss / l))
    (eHs : Hs = 1 / (f / a + (1 - f) / b))
    (eumsym : umsym = Hs * t + (1 - f) * Hs / b * (dsym - x0))
    (euosym : uosym = Hs * t - f * Hs / a * (dsym - x0)) :
    umsym - uosym = dsym - x0 := by
  subst euosym eumsym eHs edsym edss eSs
  grind

/-- The steady rate of the array at mean pressure p₀ minus the rate b of the surrounding dielectric field equals fb(a−b)/Ss. -/
theorem steady_rate_minus_field_rate (f a b Hs Ss : ℝ) (hf : 0 < f) (ha : 0 < a) (hb : 0 < b) (hne : f / a + (1 - f) / b ≠ 0)
    (hne1 : Ss ≠ 0) (eHs : Hs = 1 / (f / a + (1 - f) / b)) (eSs : Ss = (1 - f) * a + f * b) :
    Hs - b = f * b * (a - b) / Ss := by
  subst eSs eHs
  grind

/-- The expression 1 − b/Hs, which is the steady erosion in units of p₀/κ, equals f(1 − b/a). -/
theorem steady_erosion_in_terms_of_blanket_rates (f a b Hs : ℝ) (hf : 0 < f) (ha : 0 < a) (hb : 0 < b) (hne : f / a + (1 - f) / b ≠ 0)
    (hne1 : Hs ≠ 0) (eHs : Hs = 1 / (f / a + (1 - f) / b)) :
    1 - b / Hs = f * (1 - b / a) := by
  subst eHs
  field_simp
  ring

/-- The rate Hs scaled by 1 − f(1 − b/a), the array's mean pressure at the steady erosion in units of p₀, equals the field rate b. -/
theorem array_rate_at_steady_erosion_eq_field_rate (f a b Hs : ℝ) (hf : 0 < f) (ha : 0 < a) (hb : 0 < b) (hne : f / a + (1 - f) / b ≠ 0)
    (eHs : Hs = 1 / (f / a + (1 - f) / b)) :
    Hs * (1 - f * (1 - b / a)) = b := by
  subst eHs
  grind

end HarmonicMeanRecessionRateDishingAnd
